import Mathlib

/-!
# Centre-to-edge oxide thickness deficit in a stack of silicon wafers

Stacked silicon wafers of radius Rs, separated by open gaps ss, oxidise isothermally in steam diffusing quasi-steadily (diffusivity Ds) through resting gas. The steam concentration C is uniform across the gap and equals Cs at the rim. The oxide thickness h, initially xi, grows as ∂h/∂t = Bs·(C/Cs)/(2h+As), with Bs the parabolic constant at the rim and As the linear-parabolic length. Both faces consume Ns water molecules per unit oxide volume.

With rr the radial distance, ρ = rr/Rs and ∇² the radial Laplacian in ρ, the steam balance gives ∇²(h²+As·h) = 8·Ls·(h−xi), where Ls = Ns·Bs·Rs²/(4·ss·Ds·Cs) is a length. The deficit xs−h below the rim thickness xs is expanded in Ls as δ₁+δ₂+…, whose terms are taken as given. dl denotes the local deficit or, where stated, the first-order centre deficit.
-/

open Real

namespace CentreToEdgeOxideThicknessDeficit

/-- For a local oxide thickness h = xs − dl, the linear-parabolic expression h² + As·h equals its rim value xs² + As·xs minus (2·xs + As)·dl − dl². -/
theorem growth_quadratic_in_terms_of_deficit (As xs dl : ℝ) (hAs : 0 < As) (hxs : 0 < xs) (hdl : 0 < dl) :
    (xs - dl) ^ 2 + As * (xs - dl) = xs ^ 2 + As * xs - ((2 * xs + As) * dl - dl ^ 2) := by
  ring

/-- With Ls and ρ written out, the first-order deficit δ₁ = 2·Ls·(1 − ρ²)·(xs − xi)/(2·xs + As) equals Ns·Bs·(Rs² − rr²)·(xs − xi)/(2·ss·Ds·Cs·(2·xs + As)). -/
theorem first_order_deficit_in_furnace_parameters (rr Rs Ns Bs ss Ds Cs As xs xi : ℝ) (hrr : 0 < rr) (hRs : 0 < Rs) (hNs : 0 < Ns)
    (hBs : 0 < Bs) (hss : 0 < ss) (hDs : 0 < Ds) (hCs : 0 < Cs) (hAs : 0 < As) (hxs : 0 < xs)
    (hxi : 0 < xi) :
    2 * (Ns * Bs * Rs ^ 2 / (4 * ss * Ds * Cs)) * (1 - rr ^ 2 / Rs ^ 2) * (xs - xi) / (2 * xs + As) = Ns * Bs * (Rs ^ 2 - rr ^ 2) * (xs - xi) / (2 * ss * Ds * Cs * (2 * xs + As)) := by
  field_simp
  ring

/-- The factor 2·(xs − xi)/(2·xs + As), through which the first-order deficit depends on the rim thickness, equals 1 − (2·xi + As)/(2·xs + As). -/
theorem deficit_thickness_factor_eq_one_sub_ratio (As xs xi : ℝ) (hAs : 0 < As) (hxs : 0 < xs) (hxi : 0 < xi) :
    2 * (xs - xi) / (2 * xs + As) = 1 - (2 * xi + As) / (2 * xs + As) := by
  field_simp
  ring

/-- The derivative of the first-order centre deficit Δ = 2·Ls·(xs − xi)/(2·xs + As) with respect to the rim thickness xs is 2·Ls/(2·xs + As) − 2·Δ/(2·xs + As). -/
theorem first_order_centre_deficit_deriv_rim_thickness (As xs xi Ls : ℝ) (hAs : 0 < As) (hxs : 0 < xs) (hxi : 0 < xi) (hLs : 0 < Ls) :
    deriv (fun xs ↦ 2 * Ls * (xs - xi) / (2 * xs + As)) xs = 2 * Ls / (2 * xs + As) - 2 * (2 * Ls * (xs - xi) / (2 * xs + As)) / (2 * xs + As) := by
  have hder : HasDerivAt (fun xs ↦ 2 * Ls * (xs - xi) / (2 * xs + As)) _ xs :=
    (((hasDerivAt_id' _).sub_const xi).const_mul (2 * Ls)).fun_div (((hasDerivAt_id' _).const_mul 2).add_const As) (by positivity)
  rw [hder.deriv]
  field_simp

/-- With dl the first-order centre deficit, take δ₁ = dl·(1 − ρ²) and δ₂ = [δ₁² − Ls·dl·(3 − 4ρ² + ρ⁴)/2]/(2·xs + As). At the centre, ρ = 0, the ratio δ₂/δ₁ equals −(3·Ls/2 − dl)/(2·xs + As). -/
theorem second_to_first_order_deficit_ratio_at_centre (As xs Ls dl : ℝ) (hAs : 0 < As) (hxs : 0 < xs) (hLs : 0 < Ls) (hdl : 0 < dl) :
    (dl ^ 2 * (1 - 0 ^ 2) ^ 2 - Ls * dl * (3 - 4 * 0 ^ 2 + 0 ^ 4) / 2) / ((2 * xs + As) * dl) = (-(3 * Ls / 2 - dl)) / (2 * xs + As) := by
  field_simp
  ring

end CentreToEdgeOxideThicknessDeficit
